import Mathlib

/-!
# Activated current through a breakdown path: loop gain and steady states

A conducting path crosses a gate dielectric at fixed voltage V. It has one temperature t, and the ambient temperature is t0. Its current is activated, I = I₀·exp(−th/t), where th = E/k_B is the activation energy divided by Boltzmann's constant. All the power VI heats the path, and heat leaves through a constant thermal resistance R, so a steady state obeys t − t0 = RVI. The loop gain is g = RV·dI/dt, where d/dt is the derivative with respect to temperature, not time. The ambient current (the current at t0) that makes a temperature t > t0 steady is J = (t − t0)·exp(th/t − th/t0)/(RV). The constant a stands for I₀ in the theorem on the current and for RV·I₀ in the theorem on the logarithm of the gain. The quantities t, t0, th and a are positive.
-/

open Real

namespace ActivatedCurrentThroughABreakdownPath

/-- The derivative of the activated current a·exp(−th/t) with respect to the temperature t equals the current times th/t². -/
theorem activated_current_temperature_derivative (t th a : ℝ) (ht : 0 < t) (hth : 0 < th) (ha : 0 < a) :
    deriv (fun t ↦ a * exp ((-th) / t)) t = a * exp ((-th) / t) * th / t ^ 2 := by
  have hder : HasDerivAt (fun t ↦ a * exp ((-th) / t)) _ t :=
    ((hasDerivAt_const _ (-th)).fun_div (hasDerivAt_id' _) (by positivity)).exp.const_mul a
  rw [hder.deriv]
  ring

/-- The logarithm of the loop gain g = a·exp(−th/t)·th/t² has the derivative (th − 2t)/t² with respect to the temperature t. -/
theorem log_loop_gain_temperature_derivative (t th a : ℝ) (ht : 0 < t) (hth : 0 < th) (ha : 0 < a) :
    deriv (fun t ↦ log (a * exp ((-th) / t) * th / t ^ 2)) t = (th - 2 * t) / t ^ 2 := by
  have hder : HasDerivAt (fun t ↦ log (a * exp ((-th) / t) * th / t ^ 2)) _ t :=
    (((((hasDerivAt_const _ (-th)).fun_div (hasDerivAt_id' _) (by positivity)).exp.const_mul a).mul_const th).fun_div ((hasDerivAt_id' _).fun_pow 2) (by positivity)).log (by positivity)
  rw [hder.deriv]
  field_simp
  ring

/-- The derivative of RV·J = (t − t0)·exp(th/t − th/t0) with respect to the temperature t is exp(th/t − th/t0)·(t² − th·t + th·t0)/t². -/
theorem scaled_ambient_current_curve_derivative (t t0 th : ℝ) (ht : 0 < t) (ht0 : 0 < t0) (hth : 0 < th) :
    deriv (fun t ↦ (t - t0) * exp (th / t - th / t0)) t = exp (th / t - th / t0) * (t ^ 2 - th * t + th * t0) / t ^ 2 := by
  have hder : HasDerivAt (fun t ↦ (t - t0) * exp (th / t - th / t0)) _ t :=
    ((hasDerivAt_id' _).sub_const t0).fun_mul (((hasDerivAt_const _ th).fun_div (hasDerivAt_id' _) (by positivity)).sub_const (th / t0)).exp
  rw [hder.deriv]
  field_simp
  ring

/-- For t ≠ t0, the expression (t² − th·t + th·t0)/(t²·(t − t0)) for the logarithmic slope of J equals (1 − g)/(t − t0), where g = th·(t − t0)/t² is the loop gain in a steady state. -/
theorem log_slope_expression_in_terms_of_steady_gain (t t0 th : ℝ) (ht : 0 < t) (ht0 : 0 < t0) (hth : 0 < th) (hne : t ^ 2 * (t - t0) ≠ 0)
    (hne1 : t - t0 ≠ 0) :
    (t ^ 2 - th * t + th * t0) / (t ^ 2 * (t - t0)) = (1 - th * (t - t0) / t ^ 2) / (t - t0) := by
  field_simp
  ring

end ActivatedCurrentThroughABreakdownPath
